import Mathlib

/-!
# Crystal planes, strain and the mean potential of a solid of neutral spherical atoms

A crystal is modelled as a sum of frozen, neutral, spherical atoms. Its mean interior potential is then proportional to the number of atoms per volume if all atoms are alike, and to the inverse cell volume under strain.

In the theorems on stacks, a is the cubic lattice parameter of a diamond-type crystal. Atoms per area in one repeat of the stack are divided by the repeat length.

In the derivative theorem, a·x, b·x and z·x are the strains along three perpendicular axes, and x is their common scale factor.

In the last theorem, a and b are the elastic constants C₁₁ and C₁₂ of a cubic crystal, and (a − b)/2 is C₄₄, the condition for elastic isotropy. The crystal has equal in-plane strain and no traction on the planes parallel to the interface.
-/

open Real

namespace CrystalPlanesStrainAndTheMean

/-- Single (001) planes with 2/a² atoms per area and spacing a/4 give 8/a³ atoms per volume. -/
theorem atoms_per_volume_of_001_stack (a : ℝ) (ha : 0 < a) :
    2 / a ^ 2 / (a / 4) = 8 / a ^ 3 := by
  ring

/-- Single (110) planes with 2√2/a² atoms per area and spacing a/(2√2) give 8/a³ atoms per volume. -/
theorem atoms_per_volume_of_110_stack (a : ℝ) (ha : 0 < a) :
    2 * √2 / a ^ 2 / (a / (2 * √2)) = 8 / a ^ 3 := by
  field_simp
  rw [Real.sq_sqrt (by positivity)]
  ring

/-- Double (111) planes with 8/(√3 a²) atoms per area and repeat length a/√3 give 8/a³ atoms per volume. -/
theorem atoms_per_volume_of_111_stack (a : ℝ) (ha : 0 < a) :
    8 / (√3 * a ^ 2) / (a / √3) = 8 / a ^ 3 := by
  field_simp

/-- The inverse of the cell volume, relative to the unstrained cell, has the derivative −(a + b + z) with respect to x at x = 0. -/
theorem deriv_inverse_relative_volume_at_zero_strain (b z a : ℝ) (hb : 0 < b) (hz : 0 < z) (ha : 0 < a)
    (hne : (1 + a * 0) * (1 + b * 0) * (1 + z * 0) ≠ 0) :
    deriv (fun x ↦ 1 / ((1 + a * x) * (1 + b * x) * (1 + z * x))) 0 = -(a + b + z) := by
  have hder : HasDerivAt (fun x ↦ 1 / ((1 + a * x) * (1 + b * x) * (1 + z * x))) _ 0 :=
    (hasDerivAt_const _ 1).fun_div (((((hasDerivAt_id' _).const_mul a).const_add 1).fun_mul (((hasDerivAt_id' _).const_mul b).const_add 1)).fun_mul (((hasDerivAt_id' _).const_mul z).const_add 1)) (by positivity)
  rw [hder.deriv]
  ring

/-- For an elastically isotropic crystal, the ratio of the strain trace to the in-plane strain for a (111) interface equals that for a (001) interface, 2(1 − C₁₂/C₁₁). -/
theorem strain_trace_ratio_111_eq_001_of_isotropic (b a : ℝ) (hb : 0 < b) (ha : 0 < a) (hne : a + 2 * b + 2 * (a - b) ≠ 0) :
    12 * ((a - b) / 2) / (a + 2 * b + 2 * (a - b)) = 2 * (1 - b / a) := by
  grind

end CrystalPlanesStrainAndTheMean
